import Mathlib

/-!
# Correlation factor and isotope diffusivity ratio for vacancy jumps in a diamond lattice

Two dilute isotope tracers, a and b, diffuse in a diamond-lattice host by exchange with single, dilute vacancies. Their exchange frequencies with a neighbouring vacancy are wa and wb; each host jump of the vacancy has frequency w0, whichever tracer is present. Let r be the unit vector from the tracer to a neighbouring vacancy. The mean direction of the tracer's next jump is Sret·r. If the vacancy leaves by a host jump, its mean direction on first return to a neighbour site is rho·r, with lost vacancies counted as zero. The correlation factor is taken as (1 − Sret)/(1 + Sret). The effective escape rate is u = 3·w0·(1 − rho)/2, the same for both tracers. Each diffusivity is proportional, with a common prefactor, to exchange frequency times correlation factor, that is, to wa·u/(wa + u) or wb·u/(wb + u).
-/

open Real

namespace CorrelationFactorAndIsotopeDiffusivityRatio

/-- If Sret = wa/(wa + 3·w0·(1 − rho)), the correlation factor (1 − Sret)/(1 + Sret) of tracer a equals u/(wa + u), with the escape rate u = 3·w0·(1 − rho)/2. -/
theorem correlation_factor_eq_escape_rate_fraction (wa w0 rho Sret : ℝ) (hwa : 0 < wa) (hw0 : 0 < w0) (hrho : 0 < rho)
    (hne : wa + 3 * w0 * (1 - rho) ≠ 0) (hne1 : 1 + Sret ≠ 0)
    (hne2 : wa + 3 * w0 * (1 - rho) / 2 ≠ 0) (eSret : Sret = wa / (wa + 3 * w0 * (1 - rho))) :
    (1 - Sret) / (1 + Sret) = 3 * w0 * (1 - rho) / 2 / (wa + 3 * w0 * (1 - rho) / 2) := by
  subst eSret
  field_simp
  ring

/-- The relative diffusivity difference of tracers a and b equals their relative exchange-frequency difference wa/wb − 1 times the correlation factor u/(wa + u) of tracer a. -/
theorem diffusivity_ratio_sub_one_eq_correlation_factor_mul (wa wb u : ℝ) (hwa : 0 < wa) (hwb : 0 < wb) (hu : 0 < u) :
    wa * u / (wa + u) / (wb * u / (wb + u)) - 1 = u / (wa + u) * (wa / wb - 1) := by
  field_simp
  ring

end CorrelationFactorAndIsotopeDiffusivityRatio
